import Mathlib

/-!
# Carbon loss as methane during Si₁₋ᵧCᵧ growth from disilane and methylsilane

A Si₁₋ᵧCᵧ film grows steadily from disilane, Si₂H₆, and methylsilane, CH₃SiH₃, its only sources of Si and C. No deposited atom leaves later, and all carbon in the film is counted. Each reacting disilane leaves two Si atoms. Each reacting methylsilane leaves one Si atom; a fraction L of these molecules loses its carbon as methane, and the rest leave it in the film.

The reactive fluxes R_D (disilane) and R_M (methylsilane) count molecules per area and time that leave their silicon in the film. The flux ratio is u = R_M/(2R_D). With complete retention (L = 0), the carbon fraction of all film atoms is w = u/(1 + 2u). With loss, it is y = (1 − L)u/(1 + (2 − L)u). Restoring the fraction w despite loss requires the flux ratio u/(1 − L(1 + u)), provided L(1 + u) < 1.
-/

open Real

namespace CarbonLossAsMethaneDuringSi

/-- For positive u and L and nonzero denominators, the carbon fraction with methane loss, (1 − L)u/(1 + (2 − L)u), equals (1 − L)w/(1 − Lw), where w = u/(1 + 2u) is the fraction with complete retention. -/
theorem carbon_fraction_with_loss_from_full_retention_fraction (u L : ℝ) (hu : 0 < u) (hL : 0 < L) (hne : 1 + (2 - L) * u ≠ 0)
    (hne1 : 1 - L * u / (1 + 2 * u) ≠ 0) :
    (1 - L) * u / (1 + (2 - L) * u) = (1 - L) * (u / (1 + 2 * u)) / (1 - L * u / (1 + 2 * u)) := by
  field_simp
  ring

/-- For positive L and w with Lw ≠ 1, the carbon fraction with loss, (1 − L)w/(1 − Lw), minus the complete-retention fraction w equals −Lw(1 − w)/(1 − Lw). -/
theorem full_shift_of_carbon_fraction (L w : ℝ) (hL : 0 < L) (hw : 0 < w) (hne : 1 - L * w ≠ 0) :
    (1 - L) * w / (1 - L * w) - w = (-L) * w * (1 - w) / (1 - L * w) := by
  field_simp
  ring

/-- At a fixed positive flux ratio u, the derivative of the carbon fraction with respect to the lost fraction L at L = 0 is −w(1 − w), where w = u/(1 + 2u). -/
theorem carbon_fraction_slope_at_zero_loss (u : ℝ) (hu : 0 < u) (hne : 1 + (2 - 0) * u ≠ 0) :
    deriv (fun L ↦ (1 - L) * u / (1 + (2 - L) * u)) 0 = (-(u / (1 + 2 * u))) * (1 - u / (1 + 2 * u)) := by
  have hder : HasDerivAt (fun L ↦ (1 - L) * u / (1 + (2 - L) * u)) _ 0 :=
    (((hasDerivAt_id' _).const_sub 1).mul_const u).fun_div ((((hasDerivAt_id' _).const_sub 2).mul_const u).const_add 1) (by positivity)
  rw [hder.deriv]
  field_simp
  ring

/-- For fixed positive u, the flux ratio u/(1 − L(1 + u)) that restores the intended composition has the derivative u(1 + u) with respect to L at L = 0. -/
theorem restoring_flux_ratio_slope_at_zero_loss (u : ℝ) (hu : 0 < u) (hne : 1 - 0 * (1 + u) ≠ 0) :
    deriv (fun L ↦ u / (1 - L * (1 + u))) 0 = u * (1 + u) := by
  have hder : HasDerivAt (fun L ↦ u / (1 - L * (1 + u))) _ 0 :=
    (hasDerivAt_const _ u).fun_div (((hasDerivAt_id' _).mul_const (1 + u)).const_sub 1) (by positivity)
  rw [hder.deriv]
  ring

/-- For positive L and w and nonzero denominators, the lost fraction L equals (w − y)/(w(1 − y)), where y = (1 − L)w/(1 − Lw) is the carbon fraction with loss. -/
theorem lost_fraction_from_film_composition (L w : ℝ) (hL : 0 < L) (hw : 0 < w) (hne : w * (1 - (1 - L) * w / (1 - L * w)) ≠ 0)
    (hne1 : 1 - L * w ≠ 0) :
    (w - (1 - L) * w / (1 - L * w)) / (w * (1 - (1 - L) * w / (1 - L * w))) = L := by
  grind

end CarbonLossAsMethaneDuringSi
